import Mathlib

/-!
# Elastic repulsion between coherent islands: misfit stress and half-space response

Two flat, coherent islands on a substrate filling z < 0 repel elastically. Islands and substrate are linear and isotropic, sharing Young's modulus Es, Poisson ratio ns (written 9q/20, with a parameter q) and Lamé constants lams (λ) and mus (μ). The lattice misfit is es; tension counts as positive.

In the laterally clamped reference state, the islands have elastic strain −es in both in-plane directions and ezz vertically; s0s = Es·es/(1−ns) is the misfit stress.

This state relaxes like a half-space under tangential surface forces. For one wave of wavenumber k along the in-plane coordinate x, the relaxation displacement is
vx = (A+Bkz)·exp(kz)·cos(kx),
vz = (A−(3−4ns)B+Bkz)·exp(kz)·sin(kx),
with constants A and B; dvg is its divergence. The theorems take Es, es, q, k, x, A and B positive.
-/

open Real

namespace ElasticRepulsionBetweenCoherentIslandsMisfit

/-- With in-plane strains −es and vertical strain ezz = 2·ns·es/(1−ns), the two terms of Hooke's law for the vertical normal stress cancel: lams·(2·es − ezz) = 2·mus·ezz. -/
theorem reference_vertical_stress_vanishes (Es es q ns ezz mus lams : ℝ) (hEs : 0 < Es) (hes : 0 < es) (hq : 0 < q)
    (hne : 1 - ns ≠ 0) (hne1 : 1 - 2 * ns ≠ 0) (ens : ns = 9 * q / 20)
    (eezz : ezz = 2 * ns * es / (1 - ns)) (emus : mus = Es / (2 * (1 + ns)))
    (elams : lams = 2 * mus * ns / (1 - 2 * ns)) :
    lams * (2 * es - ezz) = 2 * mus * ezz := by
  subst elams emus eezz ens
  grind

/-- In the reference state, Hooke's law gives the islands the in-plane normal stress −s0s = −Es·es/(1−ns). -/
theorem reference_in_plane_stress_eq_neg_misfit_stress (Es es q ns ezz mus lams s0s : ℝ) (hEs : 0 < Es) (hes : 0 < es) (hq : 0 < q)
    (hne : 1 - ns ≠ 0) (hne1 : 1 - 2 * ns ≠ 0) (ens : ns = 9 * q / 20)
    (eezz : ezz = 2 * ns * es / (1 - ns)) (emus : mus = Es / (2 * (1 + ns)))
    (elams : lams = 2 * mus * ns / (1 - 2 * ns)) (es0s : s0s = Es * es / (1 - ns)) :
    lams * (ezz - 2 * es) - 2 * mus * es = -s0s := by
  subst es0s elams emus eezz ens
  grind

/-- In the reference state, the elastic energy density of the islands is Es·es²/(1−ns). -/
theorem reference_energy_density (Es es q ns ezz mus lams : ℝ) (hEs : 0 < Es) (hes : 0 < es) (hq : 0 < q)
    (hne : 1 - ns ≠ 0) (hne1 : 1 - 2 * ns ≠ 0) (ens : ns = 9 * q / 20)
    (eezz : ezz = 2 * ns * es / (1 - ns)) (emus : mus = Es / (2 * (1 + ns)))
    (elams : lams = 2 * mus * ns / (1 - 2 * ns)) :
    lams * (ezz - 2 * es) ^ 2 / 2 + mus * (2 * es ^ 2 + ezz ^ 2) = Es * es ^ 2 / (1 - ns) := by
  subst elams emus eezz ens
  grind

/-- The divergence ∂vx/∂x + ∂vz/∂z of the relaxation wave equals −2(1−2ns)·B·k·exp(kz)·sin(kx). -/
theorem divergence_of_relaxation_wave (k x A B z q dvg ns : ℝ) (hk : 0 < k) (hx : 0 < x) (hA : 0 < A) (hB : 0 < B) (hq : 0 < q)
    (edvg : dvg = deriv (fun x ↦ (A + B * k * z) * exp (k * z) * cos (k * x)) x + deriv (fun z ↦ (A - (3 - 4 * (9 * q / 20)) * B + B * k * z) * exp (k * z) * sin (k * x)) z)
    (ens : ns = 9 * q / 20) :
    dvg = (-2) * (1 - 2 * ns) * B * k * exp (k * z) * sin (k * x) := by
  subst ens edvg
  have hder1 : HasDerivAt (fun x ↦ (A + B * k * z) * exp (k * z) * cos (k * x)) _ x :=
    ((hasDerivAt_id' _).const_mul k).cos.const_mul ((A + B * k * z) * exp (k * z))
  have hder2 : HasDerivAt (fun z ↦ (A - (3 - 4 * (9 * q / 20)) * B + B * k * z) * exp (k * z) * sin (k * x)) _ z :=
    ((((hasDerivAt_id' _).const_mul (B * k)).const_add (A - (3 - 4 * (9 * q / 20)) * B)).fun_mul ((hasDerivAt_id' _).const_mul k).exp).mul_const (sin (k * x))
  rw [hder1.deriv, hder2.deriv]
  ring

/-- At the surface z = 0, the shear stress mus·(∂vx/∂z + ∂vz/∂x) of the relaxation wave equals 2·mus·k·(A − (1−2ns)B)·cos(kx). -/
theorem surface_shear_stress_of_relaxation_wave (Es k x A B q ns mus : ℝ) (hEs : 0 < Es) (hk : 0 < k) (hx : 0 < x) (hA : 0 < A)
    (hB : 0 < B) (hq : 0 < q) (ens : ns = 9 * q / 20) (emus : mus = Es / (2 * (1 + ns))) :
    Es / (2 * (1 + 9 * q / 20)) * (deriv (fun z ↦ (A + B * k * z) * exp (k * z) * cos (k * x)) 0 + deriv (fun x ↦ (A - (3 - 4 * (9 * q / 20)) * B + B * k * 0) * exp (k * 0) * sin (k * x)) x) = 2 * mus * k * (A - (1 - 2 * ns) * B) * cos (k * x) := by
  subst emus ens
  have hder1 : HasDerivAt (fun z ↦ (A + B * k * z) * exp (k * z) * cos (k * x)) _ 0 :=
    ((((hasDerivAt_id' _).const_mul (B * k)).const_add A).fun_mul ((hasDerivAt_id' _).const_mul k).exp).mul_const (cos (k * x))
  have hder2 : HasDerivAt (fun x ↦ (A - (3 - 4 * (9 * q / 20)) * B + B * k * 0) * exp (k * 0) * sin (k * x)) _ x :=
    ((hasDerivAt_id' _).const_mul k).sin.const_mul ((A - (3 - 4 * (9 * q / 20)) * B + B * k * 0) * exp (k * 0))
  rw [hder1.deriv, hder2.deriv]
  simp
  ring

/-- The coupling constant of the island interaction, written with the misfit stress as s0s²(1−ns²)/(π·Es), equals Es·(1+ns)·es²/(π(1−ns)). -/
theorem coupling_constant_in_terms_of_misfit (Es es q ns s0s : ℝ) (hEs : 0 < Es) (hes : 0 < es) (hq : 0 < q) (hne : 1 - ns ≠ 0)
    (hne1 : π * (1 - ns) ≠ 0) (ens : ns = 9 * q / 20) (es0s : s0s = Es * es / (1 - ns)) :
    s0s ^ 2 * (1 - ns ^ 2) / (π * Es) = Es * (1 + ns) * es ^ 2 / (π * (1 - ns)) := by
  subst es0s ens
  grind

end ElasticRepulsionBetweenCoherentIslandsMisfit
